import Mathlib

/-!
# Drive-current sensitivities in a quasi-ballistic transistor channel

Nondegenerate electrons flow steadily through a transistor channel in saturation. They backscatter in a field-free layer of critical length l beside the source barrier, and those passing it never return. With th = k_BT/q, long-sample mobility mu and thermal injection velocity v, the theorems assume the mean free path lams = 2·th·mu/v, the ballistic efficiency Bs = lams/(lams + 2l) and the normalized current Is = v·Bs. This is the drain current divided by gated width and by mobile charge per area at the barrier top.

For channel length L, mua = mu·L/(L + lams) is the apparent mobility at low drain bias, and Ba = Bs·(1 − 2l/L) is a modified weight.

In the theorem on the momentum relaxation time tau, th means k_BT, m is the transport mass, and vs, It, Bt correspond to v, Is, Bs.

Sensitivity of y to x means (x/y)·∂y/∂x at fixed temperature.
-/

open Real

namespace DriveCurrentSensitivitiesInAQuasi

/-- At fixed injection velocity and critical length, the sensitivity of the normalized current to the mobility is 1 − Bs. -/
theorem current_sensitivity_to_mobility (th v mu l lams Bs Is : ℝ) (hth : 0 < th) (hv : 0 < v) (hmu : 0 < mu) (hl : 0 < l)
    (elams : lams = 2 * th * mu / v) (eBs : Bs = lams / (lams + 2 * l)) (eIs : Is = v * Bs) :
    mu * deriv (fun mu ↦ v * (2 * th * mu / v / (2 * th * mu / v + 2 * l))) mu / Is = 1 - Bs := by
  subst eIs eBs elams
  have hder : HasDerivAt (fun mu ↦ v * (2 * th * mu / v / (2 * th * mu / v + 2 * l))) _ mu :=
    ((((hasDerivAt_id' _).const_mul (2 * th)).div_const v).fun_div ((((hasDerivAt_id' _).const_mul (2 * th)).div_const v).add_const (2 * l)) (by positivity)).const_mul v
  rw [hder.deriv]
  field_simp

/-- At fixed mobility and critical length, with the mean free path varying as 1/v, the sensitivity of the normalized current to the injection velocity is Bs. -/
theorem current_sensitivity_to_injection_velocity (th v mu l lams Bs Is : ℝ) (hth : 0 < th) (hv : 0 < v) (hmu : 0 < mu) (hl : 0 < l)
    (elams : lams = 2 * th * mu / v) (eBs : Bs = lams / (lams + 2 * l)) (eIs : Is = v * Bs) :
    v * deriv (fun v ↦ v * (2 * th * mu / v / (2 * th * mu / v + 2 * l))) v / Is = Bs := by
  subst eIs eBs elams
  have hder : HasDerivAt (fun v ↦ v * (2 * th * mu / v / (2 * th * mu / v + 2 * l))) _ v :=
    (hasDerivAt_id' _).fun_mul (((hasDerivAt_const _ (2 * th * mu)).fun_div (hasDerivAt_id' _) (by positivity)).fun_div (((hasDerivAt_const _ (2 * th * mu)).fun_div (hasDerivAt_id' _) (by positivity)).add_const (2 * l)) (by positivity))
  rw [hder.deriv]
  field_simp
  ring

/-- The normalized current is the inverse of the sum of two reciprocal velocities: 1/v for injection and l/(th·mu) for diffusion through the critical layer. -/
theorem current_as_inverse_sum_of_reciprocal_velocities (th v mu l lams Bs Is : ℝ) (hth : 0 < th) (hv : 0 < v) (hmu : 0 < mu) (hl : 0 < l)
    (elams : lams = 2 * th * mu / v) (eBs : Bs = lams / (lams + 2 * l)) (eIs : Is = v * Bs) :
    Is = 1 / (1 / v + l / (th * mu)) := by
  subst eIs eBs elams
  field_simp

/-- For the normalized current It = 1/(1/vs + l·m/(th·tau)) with vs = √(2·th/(π·m)), the sensitivity to the momentum relaxation time at fixed mass and critical length is 1 − Bt, where Bt = It/vs. -/
theorem current_sensitivity_to_relaxation_time (m th l tau vs It Bt : ℝ) (hm : 0 < m) (hth : 0 < th) (hl : 0 < l) (htau : 0 < tau)
    (evs : vs = √(2 * th / (π * m))) (eIt : It = 1 / (1 / vs + l * m / (th * tau)))
    (eBt : Bt = It / vs) :
    tau * deriv (fun tau ↦ 1 / (1 / √(2 * th / (π * m)) + l * m / (th * tau))) tau / It = 1 - Bt := by
  subst eBt eIt evs
  have hder : HasDerivAt (fun tau ↦ 1 / (1 / √(2 * th / (π * m)) + l * m / (th * tau))) _ tau :=
    (hasDerivAt_const _ 1).fun_div (((hasDerivAt_const _ (l * m)).fun_div ((hasDerivAt_id' _).const_mul th) (by positivity)).const_add (1 / √(2 * th / (π * m)))) (by positivity)
  rw [hder.deriv]
  field_simp
  ring

/-- The sensitivity of the apparent mobility to the long-sample mobility, at fixed injection velocity and channel length, multiplied by 1 − Ba, equals 1 − Bs. -/
theorem apparent_mobility_form_recovers_mobility_weight (th v mu l L lams Bs Ba mua : ℝ) (hth : 0 < th) (hv : 0 < v) (hmu : 0 < mu) (hl : 0 < l)
    (hL : 0 < L) (elams : lams = 2 * th * mu / v) (eBs : Bs = lams / (lams + 2 * l))
    (eBa : Ba = Bs * (1 - 2 * l / L)) (emua : mua = mu * L / (L + lams)) :
    (1 - Ba) * mu * deriv (fun mu ↦ mu * L / (L + 2 * th * mu / v)) mu / mua = 1 - Bs := by
  subst emua eBa eBs elams
  have hder : HasDerivAt (fun mu ↦ mu * L / (L + 2 * th * mu / v)) _ mu :=
    ((hasDerivAt_id' _).mul_const L).fun_div ((((hasDerivAt_id' _).const_mul (2 * th)).div_const v).const_add L) (by positivity)
  rw [hder.deriv]
  field_simp
  ring

/-- Take the sensitivity of the apparent mobility to the injection velocity at fixed long-sample mobility and channel length. Multiplying it by 1 − Ba and adding Ba gives Bs. -/
theorem apparent_mobility_form_recovers_velocity_weight (th v mu l L lams Bs Ba mua : ℝ) (hth : 0 < th) (hv : 0 < v) (hmu : 0 < mu) (hl : 0 < l)
    (hL : 0 < L) (elams : lams = 2 * th * mu / v) (eBs : Bs = lams / (lams + 2 * l))
    (eBa : Ba = Bs * (1 - 2 * l / L)) (emua : mua = mu * L / (L + lams)) :
    (1 - Ba) * v * deriv (fun v ↦ mu * L / (L + 2 * th * mu / v)) v / mua + Ba = Bs := by
  subst emua eBa eBs elams
  have hder : HasDerivAt (fun v ↦ mu * L / (L + 2 * th * mu / v)) _ v :=
    (hasDerivAt_const _ (mu * L)).fun_div (((hasDerivAt_const _ (2 * th * mu)).fun_div (hasDerivAt_id' _) (by positivity)).const_add L) (by positivity)
  rw [hder.deriv]
  field_simp
  ring

/-- At fixed mobility and injection velocity, the sensitivity of the normalized current to the critical length is −(1 − Bs). -/
theorem current_sensitivity_to_critical_length (th v mu l lams Bs Is : ℝ) (hth : 0 < th) (hv : 0 < v) (hmu : 0 < mu) (hl : 0 < l)
    (elams : lams = 2 * th * mu / v) (eBs : Bs = lams / (lams + 2 * l)) (eIs : Is = v * Bs) :
    l * deriv (fun l ↦ v * (2 * th * mu / v / (2 * th * mu / v + 2 * l))) l / Is = -(1 - Bs) := by
  subst eIs eBs elams
  have hder : HasDerivAt (fun l ↦ v * (2 * th * mu / v / (2 * th * mu / v + 2 * l))) _ l :=
    ((hasDerivAt_const _ (2 * th * mu / v)).fun_div (((hasDerivAt_id' _).const_mul 2).const_add (2 * th * mu / v)) (by positivity)).const_mul v
  rw [hder.deriv]
  field_simp
  ring

end DriveCurrentSensitivitiesInAQuasi
